import Mathlib

/-!
# Pressure in a via with a thin compliant liner: constrained modulus versus Young's modulus

A long cylindrical via with positive misfit strain (radius a) is bonded through a liner (thickness t) to an unbounded matrix; all are isotropic, linearly elastic and in plane strain. Ey, nn and Msym are the liner's Young's modulus, Poisson ratio and constrained modulus; hh = t/a. The compliances of fill and matrix are C_f = (1+ν_f)(1−2ν_f)/E_f and Cc = (1+ν_m)/E_m.

A thin, soft liner lowers the unlined pressure p₀ to p = p₀/(1+xx) at leading order, where xx = t/(a·Msym·(C_f+Cc)). Wrongly using Ey for Msym gives p_w = p₀/(1+mm·xx), where mm = Msym/Ey. With an incompressible liner the pressure is at least p₀(C_f+Cc)/(C_f+(1+hh)²Cc).

In the radial stress theorem, mm is instead the liner's shear modulus μ, kk = λ+μ (λ: first Lamé constant), rr the radial coordinate, uu the radial displacement with coefficients Aa and Bb, and srad the radial stress (tension positive).
-/

open Real

namespace PressureInAViaWithA

/-- The liner compliance hh/Ey of the wrong formula, minus the extra compliance ((1+hh)² − 1)·Cc in the bound for an incompressible liner, factors as (hh/Ey)·(1 − Ey·Cc·(2+hh)). -/
theorem wrong_compliance_minus_incompressible_bound_compliance (Ey Cc hh : ℝ) (hEy : 0 < Ey) (hCc : 0 < Cc) (hhh : 0 < hh) :
    hh / Ey - ((1 + hh) ^ 2 - 1) * Cc = hh / Ey * (1 - Ey * Cc * (2 + hh)) := by
  field_simp
  ring

/-- For the Lamé displacement uu = Aa·rr + Bb/rr, with the coefficients, the moduli and rr taken positive, Hooke's law in plane strain gives the radial stress 2·kk·Aa − 2·mm·Bb/rr². Here mm is the liner's shear modulus. -/
theorem liner_radial_stress_of_lame_displacement (rr Aa Bb kk mm uu srad : ℝ) (hrr : 0 < rr) (hAa : 0 < Aa) (hBb : 0 < Bb) (hkk : 0 < kk)
    (hmm : 0 < mm) (euu : uu = Aa * rr + Bb / rr)
    (esrad : srad = (kk + mm) * deriv (fun rr ↦ Aa * rr + Bb / rr) rr + (kk - mm) * uu / rr) :
    srad = 2 * kk * Aa - 2 * mm * Bb / rr ^ 2 := by
  subst esrad euu
  have hder : HasDerivAt (fun rr ↦ Aa * rr + Bb / rr) _ rr :=
    ((hasDerivAt_id' _).const_mul Aa).fun_add ((hasDerivAt_const _ Bb).fun_div (hasDerivAt_id' _) (by positivity))
  rw [hder.deriv]
  field_simp
  ring

/-- The relative error of the wrong pressure, p_w/p − 1 = (1+xx)/(1+mm·xx) − 1, equals −(mm−1)·xx/(1+mm·xx), where mm is the ratio of constrained modulus to Young's modulus. -/
theorem relative_pressure_error_from_using_youngs_modulus (mm xx : ℝ) (hmm : 0 < mm) (hxx : 0 < xx) :
    (1 + xx) / (1 + mm * xx) - 1 = (-(mm - 1)) * xx / (1 + mm * xx) := by
  field_simp
  ring

/-- At fixed modulus ratio mm, the relative shortfall (mm−1)·xx/(1+mm·xx) of the wrong pressure has the derivative (mm−1)/(1+mm·xx)² with respect to the relative liner compliance xx. -/
theorem deriv_of_relative_pressure_shortfall (mm xx : ℝ) (hmm : 0 < mm) (hxx : 0 < xx) :
    deriv (fun xx ↦ (mm - 1) * xx / (1 + mm * xx)) xx = (mm - 1) / (1 + mm * xx) ^ 2 := by
  have hder : HasDerivAt (fun xx ↦ (mm - 1) * xx / (1 + mm * xx)) _ xx :=
    ((hasDerivAt_id' _).const_mul (mm - 1)).fun_div (((hasDerivAt_id' _).const_mul mm).const_add 1) (by positivity)
  rw [hder.deriv]
  ring

/-- With the constrained modulus Msym = Ey·(1−nn)/((1+nn)(1−2·nn)), the quantity 1 − Ey/Msym equals 2·nn²/(1−nn). -/
theorem one_sub_youngs_over_constrained_modulus (Ey nn Msym : ℝ) (hEy : 0 < Ey) (hnn : 0 < nn) (hne : (1 + nn) * (1 - 2 * nn) ≠ 0)
    (hne1 : Msym ≠ 0) (hne2 : 1 - nn ≠ 0)
    (eMsym : Msym = Ey * (1 - nn) / ((1 + nn) * (1 - 2 * nn))) :
    1 - Ey / Msym = 2 * nn ^ 2 / (1 - nn) := by
  subst eMsym
  field_simp
  ring

end PressureInAViaWithA
